import Mathlib

/-!
# Virial relations for homogeneous potentials and a dilated two-electron trial function

An eigenstate of energy En in a potential homogeneous of degree k has mean kinetic and potential energies obeying ⟨T⟩+⟨V⟩=En and the virial relation 2⟨T⟩−k⟨V⟩=Pw. For hard walls, Pw is spatial dimension × pressure × box volume; without walls it vanishes.

For two electrons around a fixed nucleus of charge number Z (H⁻, Li⁺; atomic units), the trial function is the normalised, symmetrised product of 1s orbitals with exponents a and b. Jab is the Coulomb energy between their densities. With a+b=2 and q=ab, the exponents are aq=1+√(1−q) and bq=1−√(1−q), the squared overlap is q³, the kinetic energy is tq and the potential energy is −Uq. Widening the function by a factor s gives the energy tq/s²−Uq/s; sopt is the optimal s and Eopt the energy there. The virial relation and the values of the integrals are taken as given.
-/

open Real

namespace VirialRelationsForHomogeneousPotentialsAnd

/-- For positive degree k and positive energy En, the values ⟨T⟩ = k·En/(k+2) and ⟨V⟩ = 2·En/(k+2) satisfy the virial relation without walls, 2⟨T⟩ = k⟨V⟩. -/
theorem homogeneous_means_satisfy_virial_relation (k En : ℝ) (hk : 0 < k) (hEn : 0 < En) :
    2 * (k * En / (k + 2)) = k * (2 * En / (k + 2)) := by
  ring

/-- For positive k and En, the values ⟨T⟩ = k·En/(k+2) and ⟨V⟩ = 2·En/(k+2) add up to the energy En. -/
theorem homogeneous_means_sum_to_energy (k En : ℝ) (hk : 0 < k) (hEn : 0 < En) :
    k * En / (k + 2) + 2 * En / (k + 2) = En := by
  field_simp

/-- For positive k, En and wall term Pw, the values ⟨T⟩ = (k·En + Pw)/(k+2) and ⟨V⟩ = En − ⟨T⟩ satisfy 2⟨T⟩ − k⟨V⟩ = Pw. -/
theorem means_with_walls_satisfy_virial_relation (k En Pw : ℝ) (hk : 0 < k) (hEn : 0 < En) (hPw : 0 < Pw) :
    2 * ((k * En + Pw) / (k + 2)) - k * (En - (k * En + Pw) / (k + 2)) = Pw := by
  field_simp
  ring

/-- For positive exponents a and b, the expression b − ab³/(a+b)³ − b³/(a+b)² for the Coulomb energy between the two orbital densities equals the symmetric form Jab = ab(a² + 3ab + b²)/(a+b)³. -/
theorem coulomb_integral_symmetric_form (a b Jab : ℝ) (ha : 0 < a) (hb : 0 < b)
    (eJab : Jab = a * b * (a ^ 2 + 3 * a * b + b ^ 2) / (a + b) ^ 3) :
    b - a * b ^ 3 / (a + b) ^ 3 - b ^ 3 / (a + b) ^ 2 = Jab := by
  subst eJab
  field_simp
  ring

/-- The magnitude of the trial function's nuclear attraction, Z(aq + bq + 2q³)/(1+q³), minus its electron repulsion equals Uq = 2Z − q(4 + q + 5q²)/(8(1+q³)). The repulsion is the Coulomb term q(4+q)/8 plus the exchange term 5q³/8, both divided by 1+q³. -/
theorem nuclear_attraction_minus_repulsion_closed_form (Z q Uq aq bq : ℝ) (hZ : 0 < Z) (hq : 0 < q)
    (eUq : Uq = 2 * Z - q * (4 + q + 5 * q ^ 2) / (8 * (1 + q ^ 3)))
    (eaq : aq = 1 + √(1 - q)) (ebq : bq = 1 - √(1 - q)) :
    Z * (aq + bq + 2 * q ^ 3) / (1 + q ^ 3) - (q * (4 + q) / 8 + 5 * q ^ 3 / 8) / (1 + q ^ 3) = Uq := by
  subst ebq eaq eUq
  field_simp
  ring

/-- At the dilation factor sopt = 2·tq/Uq, the trial energy tq/sopt² − Uq/sopt equals Eopt = −Uq²/(4·tq). -/
theorem trial_energy_at_optimal_dilation (Z q Uq tq Eopt sopt : ℝ) (hZ : 0 < Z) (hq : 0 < q) (hne : 4 * tq ≠ 0) (hne1 : Uq ≠ 0)
    (hne2 : sopt ^ 2 ≠ 0) (hne3 : sopt ≠ 0)
    (eUq : Uq = 2 * Z - q * (4 + q + 5 * q ^ 2) / (8 * (1 + q ^ 3)))
    (etq : tq = (2 - q + q ^ 4) / (1 + q ^ 3)) (eEopt : Eopt = (-Uq ^ 2) / (4 * tq))
    (esopt : sopt = 2 * tq / Uq) :
    (2 - q + q ^ 4) / (1 + q ^ 3) / sopt ^ 2 + (-(2 * Z - q * (4 + q + 5 * q ^ 2) / (8 * (1 + q ^ 3)))) / sopt = Eopt := by
  subst esopt eEopt etq eUq
  field_simp
  ring

/-- For equal orbitals (q = 1), the reciprocal of the dilation factor 2·tq/Uq is Z − 5/16. -/
theorem inverse_optimal_dilation_for_equal_orbitals (Z : ℝ) (hZ : 0 < Z)
    (hne : 2 * ((2 - 1 + 1 ^ 4) / (1 + 1 ^ 3)) / (2 * Z - 1 * (4 + 1 + 5 * 1 ^ 2) / (8 * (1 + 1 ^ 3))) ≠ 0)
    (hne1 : 2 * Z - 1 * (4 + 1 + 5 * 1 ^ 2) / (8 * (1 + 1 ^ 3)) ≠ 0) :
    1 / (2 * ((2 - 1 + 1 ^ 4) / (1 + 1 ^ 3)) / (2 * Z - 1 * (4 + 1 + 5 * 1 ^ 2) / (8 * (1 + 1 ^ 3)))) = Z - 5 / 16 := by
  field_simp
  ring

/-- For equal orbitals (q = 1), the trial energy −Uq²/(4·tq) equals −(Z − 5/16)². -/
theorem optimal_trial_energy_for_equal_orbitals (Z : ℝ) (hZ : 0 < Z) (hne : 4 * ((2 - 1 + 1 ^ 4) / (1 + 1 ^ 3)) ≠ 0) :
    (-(2 * Z - 1 * (4 + 1 + 5 * 1 ^ 2) / (8 * (1 + 1 ^ 3))) ^ 2) / (4 * ((2 - 1 + 1 ^ 4) / (1 + 1 ^ 3))) = -(Z - 5 / 16) ^ 2 := by
  ring

end VirialRelationsForHomogeneousPotentialsAnd
